import Mathlib

/-!
# Avalanche photodiode with amplifier: noise at the optimum gain

An avalanche photodiode multiplies a primary current I, injected as electrons with Poisson arrivals, and feeds an amplifier. Ionisation is local, and the amplifier noise is white, independent of the diode noise and unaffected by the gain. M is the mean gain and k the ratio of the hole to the electron ionisation coefficient, the same throughout the multiplication layer. FM is the excess noise factor at gain M, the mean square of the gain divided by M². With q the elementary charge, the multiplied shot noise has the one-sided current-noise density 2qI·M²·FM. gM = kM³ + (1 − k)M is the value that the amplifier's input-referred current-noise density, divided by qI, must have for the signal-to-noise ratio to peak at a gain M > 1.
-/

open Real

namespace AvalanchePhotodiodeWithAmplifierNoiseAt

/-- The excess noise factor written as 1 + (M − 1)(kM + 1 − k)/M equals McIntyre's form kM + (1 − k)(2 − 1/M). -/
theorem excess_noise_factor_forms_agree (M k FM : ℝ) (hM : 0 < M) (hk : 0 < k) (eFM : FM = k * M + (1 - k) * (2 - 1 / M)) :
    1 + (M - 1) * (k * M + 1 - k) / M = FM := by
  subst eFM
  field_simp
  ring

/-- With M as the optimum gain, half the multiplied shot-noise density minus the amplifier noise density is 2(1 − k)M(M − 1) in units of qI. -/
theorem half_shot_noise_minus_amplifier_noise_at_optimum (M k FM gM : ℝ) (hM : 0 < M) (hk : 0 < k) (eFM : FM = k * M + (1 - k) * (2 - 1 / M))
    (egM : gM = k * M ^ 3 + (1 - k) * M) :
    M ^ 2 * FM - gM = 2 * (1 - k) * M * (M - 1) := by
  subst egM eFM
  field_simp
  ring

/-- With M as the optimum gain, the multiplied shot-noise density and the amplifier noise density add up to M(3kM² + 4(1 − k)M − (1 − k)) in units of qI. -/
theorem total_noise_density_at_optimum (M k FM gM : ℝ) (hM : 0 < M) (hk : 0 < k) (eFM : FM = k * M + (1 - k) * (2 - 1 / M))
    (egM : gM = k * M ^ 3 + (1 - k) * M) :
    2 * M ^ 2 * FM + gM = M * (3 * k * M ^ 2 + 4 * (1 - k) * M - (1 - k)) := by
  subst egM eFM
  field_simp
  ring

/-- The ratio gM, divided by M times its derivative with respect to M, equals (kM² + 1 − k)/(3kM² + 1 − k), provided that neither denominator is zero. -/
theorem inverse_logarithmic_slope_of_noise_ratio (M k gM : ℝ) (hM : 0 < M) (hk : 0 < k)
    (hne : M * deriv (fun M ↦ k * M ^ 3 + (1 - k) * M) M ≠ 0)
    (hne1 : 3 * k * M ^ 2 + 1 - k ≠ 0) (egM : gM = k * M ^ 3 + (1 - k) * M) :
    gM / (M * deriv (fun M ↦ k * M ^ 3 + (1 - k) * M) M) = (k * M ^ 2 + 1 - k) / (3 * k * M ^ 2 + 1 - k) := by
  subst egM
  have hder : HasDerivAt (fun M ↦ k * M ^ 3 + (1 - k) * M) _ M :=
    (((hasDerivAt_id' _).fun_pow 3).const_mul k).fun_add ((hasDerivAt_id' _).const_mul (1 - k))
  rw [hder.deriv]
  field_simp
  ring

end AvalanchePhotodiodeWithAmplifierNoiseAt
